import Mathlib

/-!
# K-shell ionisation by a bare ion: final-state density and Born prefactor

A bare ion of charge ze ionises an atom's K shell. The two K electrons are independent, nonrelativistic and hydrogenic, with screened nuclear charge Z_K e. The ion is treated in the plane-wave Born approximation. Lengths and velocities are in K-shell units, so ħ and the electron mass are 1.

The ejected electron has wave number k; the energy transfer is W = 1 + k² in units of Z_K² Ry. The Coulomb field multiplies the density of free states at the nucleus by the Sommerfeld factor (2π/k)S, where S = 1/[1 − exp(−2π/k)].

The ion has mass mu, initial speed u, initial momentum mu·u and final momentum pp. The coupling is gm = z/Z_K, and q is the momentum transfer's magnitude. The one-electron cross section per unit W and solid angle Ω is (pp/(mu·u))(mu/2π)²(4π·gm/q²)² times the summed squared form factor, and dΩ/dq = 2πq/(mu·u·pp).
-/

open Real

namespace KShellIonisationByABare

/-- For k > 0, the density of free electron states k²/(2π²), divided by dW/dk to count states per unit W and multiplied by the numerator 2π/k of the Sommerfeld factor, equals 1/(2π), independent of k. -/
theorem free_state_density_times_sommerfeld_numerator (k : ℝ) (hk : 0 < k) (hne : deriv (fun k ↦ 1 + k ^ 2) k ≠ 0) :
    k ^ 2 / (2 * π ^ 2) / deriv (fun k ↦ 1 + k ^ 2) k * (2 * π / k) = 1 / (2 * π) := by
  have hder : HasDerivAt (fun k ↦ 1 + k ^ 2) _ k :=
    ((hasDerivAt_id' _).fun_pow 2).const_add 1
  rw [hder.deriv]
  field_simp
  ring

/-- The Born factor multiplying the summed squared form factor, times dΩ/dq and times 2 for the two K electrons, equals 16π(gm/u)²/q³. The ion's mass and final momentum cancel from this product. -/
theorem born_prefactor_per_momentum_transfer (q mu u gm pp : ℝ) (hq : 0 < q) (hmu : 0 < mu) (hu : 0 < u) (hgm : 0 < gm) (hpp : 0 < pp) :
    pp / (mu * u) * (mu / (2 * π)) ^ 2 * (4 * π * gm / q ^ 2) ^ 2 * 2 * π * q / (mu * u * pp) * 2 = 16 * π * (gm / u) ^ 2 / q ^ 3 := by
  field_simp
  ring

end KShellIonisationByABare
